import Mathlib

/-!
# Displacing and turning a Cartesian Gaussian: two sample derivatives

An unnormalised Cartesian Gaussian is a monomial in the components of ξ, the electron position measured from the centre, times exp(−αξ²) with α > 0. Derivatives of electron repulsion integrals involve displacing such a function at fixed exponent, powers and axes, or turning it about its own centre. Each operation is treated here for one choice of powers.

For the displacement, x is the electron coordinate along one axis, y is the coordinate of the centre along the same axis, and al is the exponent α.

For the rotation, x and y are the components ξₓ and ξᵧ, and t is the angle through which the function is turned about the z axis through its centre, positive by the right-hand rule. This replaces (x, y) by (x cos t + y sin t, y cos t − x sin t) and leaves the exponential unchanged.
-/

open Real

namespace DisplacingAndTurningACartesianGaussian

/-- The derivative of the one-dimensional Gaussian factor of power 3 with respect to its centre y equals 2α times the factor of power 4 minus 3 times the factor of power 2, all with the same centre and exponent α. -/
theorem centre_derivative_of_cubic_gaussian_factor (x y al : ℝ) (hal : 0 < al) :
    deriv (fun y ↦ (x - y) ^ 3 * exp ((-al) * (x - y) ^ 2)) y = (2 * al * (x - y) ^ 4 - 3 * (x - y) ^ 2) * exp ((-al) * (x - y) ^ 2) := by
  have hder : HasDerivAt (fun y ↦ (x - y) ^ 3 * exp ((-al) * (x - y) ^ 2)) _ y :=
    (((hasDerivAt_id' _).const_sub x).fun_pow 3).fun_mul ((((hasDerivAt_id' _).const_sub x).fun_pow 2).const_mul (-al)).exp
  rw [hder.deriv]
  ring

/-- When the monomial x²y³ of a Cartesian Gaussian is turned through the angle t about the z axis through its centre, its derivative with respect to t at t = 0 is 2xy⁴ − 3x³y², a combination of monomials of the same degree 5. -/
theorem rotation_derivative_of_monomial_x2_y3 (x y : ℝ) :
    deriv (fun t ↦ (x * cos t + y * sin t) ^ 2 * (y * cos t - x * sin t) ^ 3) 0 = 2 * x * y ^ 4 - 3 * x ^ 3 * y ^ 2 := by
  have hder : HasDerivAt (fun t ↦ (x * cos t + y * sin t) ^ 2 * (y * cos t - x * sin t) ^ 3) _ 0 :=
    ((((hasDerivAt_id' _).cos.const_mul x).fun_add ((hasDerivAt_id' _).sin.const_mul y)).fun_pow 2).fun_mul ((((hasDerivAt_id' _).cos.const_mul y).fun_sub ((hasDerivAt_id' _).sin.const_mul x)).fun_pow 3)
  rw [hder.deriv]
  simp
  ring

end DisplacingAndTurningACartesianGaussian
